import Mathlib

/-!
# Squeeze-film damping of a tilting strip: pressure profiles and gas fluxes

A long rigid strip of width W and length L moves above a thin gas film of thickness h and viscosity mu; x is the coordinate across the width, measured from the central axis. The film is incompressible, without inertia or slip. Its excess pressure obeys p″ = 12·mu·v/h³, with p = 0 at the open edges x = ±W/2, and its volume flux per unit length obeys q′ = −v (primes denote d/dx). The plate velocity v, positive when the gap opens, is V in piston motion and x·Om in tilt at angular velocity Om > 0, so the half x < 0 closes. The piston damping coefficient is cz; pw is the wrong tilt pressure obtained by sharing cz evenly among independent slices. xp is the source point of the pressure's Green kernel. For estimating compressibility, om is the angular frequency, pa the ambient pressure and n the mode number.
-/

open Real

namespace SqueezeFilmDampingOfATilting

/-- For a pressure component of wavenumber nπ/W, the ratio of the compression term h·om/pa to the viscous term h³(nπ/W)²/(12·mu) is σ/(nπ)², where σ = 12·mu·om·W²/(pa·h²) is the squeeze number. -/
theorem compression_to_viscous_ratio_eq_squeeze_number_over_n_pi_sq (W h mu om pa n : ℝ) (hW : 0 < W) (hh : 0 < h) (hmu : 0 < mu) (hom : 0 < om)
    (hpa : 0 < pa) (hn : 0 < n) :
    h * om / pa / (h ^ 3 * (n * π / W) ^ 2 / (12 * mu)) = 12 * mu * om * W ^ 2 / (pa * h ^ 2) / (n * π) ^ 2 := by
  field_simp

/-- The parabolic piston pressure 6·mu·V·(x² − W²/4)/h³ is zero at the edge x = W/2. -/
theorem piston_pressure_vanishes_at_edge (W h mu V : ℝ) (hW : 0 < W) (hh : 0 < h) (hmu : 0 < mu) (hV : 0 < V) :
    6 * mu * V * ((W / 2) ^ 2 - W ^ 2 / 4) / h ^ 3 = 0 := by
  ring

/-- With cz = mu·L·W³/h³, the wrong rule that each slice feels a force −(cz/W)·x·Om per unit width gives, on division by L, the linear pressure pw = −mu·W²·Om·x/h³. -/
theorem even_sharing_gives_linear_tilt_pressure (x W L h mu Om cz pw : ℝ) (hW : 0 < W) (hL : 0 < L) (hh : 0 < h) (hmu : 0 < mu)
    (hOm : 0 < Om) (ecz : cz = mu * L * W ^ 3 / h ^ 3)
    (epw : pw = (-mu) * W ^ 2 * Om * x / h ^ 3) :
    (-cz) / W * x * Om / L = pw := by
  subst epw ecz
  field_simp

/-- At the open edge x = −W/2, the wrong linear pressure takes the value mu·W³·Om/(2h³). -/
theorem wrong_pressure_at_closing_edge (W h mu Om : ℝ) (hW : 0 < W) (hh : 0 < h) (hmu : 0 < mu) (hOm : 0 < Om) :
    (-mu) * W ^ 2 * Om * ((-W) / 2) / h ^ 3 = mu * W ^ 3 * Om / (2 * h ^ 3) := by
  ring

/-- The flux −Om·x²/2, that of a gap blocked under the axis, has x-derivative −x·Om, as volume conservation in tilt requires. -/
theorem blocked_flux_conserves_volume (x Om : ℝ) (hOm : 0 < Om) :
    deriv (fun x ↦ (-Om) * x ^ 2 / 2) x = (-x) * Om := by
  have hder : HasDerivAt (fun x ↦ (-Om) * x ^ 2 / 2) _ x :=
    (((hasDerivAt_id' _).fun_pow 2).const_mul (-Om)).div_const 2
  rw [hder.deriv]
  ring

/-- The x-slope of the Green kernel's branch for x > xp, (W/2 + xp)(W/2 − x)/W, minus that of its branch for x < xp, (W/2 + x)(W/2 − xp)/W, equals −1. -/
theorem green_kernel_branch_slopes_differ_by_minus_one (x xp W : ℝ) (hW : 0 < W) :
    deriv (fun x ↦ (W / 2 + xp) * (W / 2 - x) / W) x - deriv (fun x ↦ (W / 2 + x) * (W / 2 - xp) / W) x = -1 := by
  have hder1 : HasDerivAt (fun x ↦ (W / 2 + xp) * (W / 2 - x) / W) _ x :=
    (((hasDerivAt_id' _).const_sub (W / 2)).const_mul (W / 2 + xp)).div_const W
  have hder2 : HasDerivAt (fun x ↦ (W / 2 + x) * (W / 2 - xp) / W) _ x :=
    (((hasDerivAt_id' _).const_add (W / 2)).mul_const (W / 2 - xp)).div_const W
  rw [hder1.deriv, hder2.deriv]
  field_simp
  ring

/-- The correct cubic tilt pressure 2·mu·Om·x·(x² − W²/4)/h³ is zero at the edge x = W/2. -/
theorem tilt_pressure_vanishes_at_opening_edge (W h mu Om : ℝ) (hW : 0 < W) (hh : 0 < h) (hmu : 0 < mu) (hOm : 0 < Om) :
    2 * mu * Om * (W / 2) * ((W / 2) ^ 2 - W ^ 2 / 4) / h ^ 3 = 0 := by
  ring

/-- The cubic tilt pressure is zero at the edge x = −W/2. -/
theorem tilt_pressure_vanishes_at_closing_edge (W h mu Om : ℝ) (hW : 0 < W) (hh : 0 < h) (hmu : 0 < mu) (hOm : 0 < Om) :
    2 * mu * Om * ((-W) / 2) * (((-W) / 2) ^ 2 - W ^ 2 / 4) / h ^ 3 = 0 := by
  ring

/-- At x = −W/(2√3), under the closing half, the cubic tilt pressure equals mu·W³·Om/(6√3·h³). -/
theorem tilt_pressure_at_minus_width_over_two_sqrt_three (W h mu Om : ℝ) (hW : 0 < W) (hh : 0 < h) (hmu : 0 < mu) (hOm : 0 < Om) :
    2 * mu * Om * ((-W) / (2 * √3)) * (((-W) / (2 * √3)) ^ 2 - W ^ 2 / 4) / h ^ 3 = mu * W ^ 3 * Om / (6 * √3 * h ^ 3) := by
  field_simp
  rw [Real.sq_sqrt (by positivity)]
  ring

/-- The wrong linear pressure at the edge x = −W/2 is 3√3 times the cubic tilt pressure at x = −W/(2√3). -/
theorem wrong_edge_pressure_to_interior_tilt_pressure_eq_three_sqrt_three (W h mu Om : ℝ) (hW : 0 < W) (hh : 0 < h) (hmu : 0 < mu) (hOm : 0 < Om)
    (hne : 2 * mu * Om * ((-W) / (2 * √3)) * (((-W) / (2 * √3)) ^ 2 - W ^ 2 / 4) / h ^ 3 ≠ 0) :
    (-mu) * W ^ 2 * Om * ((-W) / 2) / h ^ 3 / (2 * mu * Om * ((-W) / (2 * √3)) * (((-W) / (2 * √3)) ^ 2 - W ^ 2 / 4) / h ^ 3) = 3 * √3 := by
  field_simp
  rw [Real.sq_sqrt (by positivity)]
  ring

/-- The tilt flux q = Om·(W²/24 − x²/2) at the axis x = 0 is one third of Om·W²/8, the rate per unit length at which the closing half displaces volume. -/
theorem flux_under_axis_is_one_third_of_displacement_rate (W Om : ℝ) (hW : 0 < W) (hOm : 0 < Om) :
    Om * (W ^ 2 / 24 - 0 ^ 2 / 2) / (Om * W ^ 2 / 8) = 1 / 3 := by
  field_simp
  ring

/-- For the tilt flux q = Om·(W²/24 − x²/2), the outflow −q at the edge x = −W/2 is two thirds of the closing half's displacement rate Om·W²/8. -/
theorem outflow_at_closing_edge_is_two_thirds_of_displacement_rate (W Om : ℝ) (hW : 0 < W) (hOm : 0 < Om) :
    (-(Om * (W ^ 2 / 24 - ((-W) / 2) ^ 2 / 2))) / (Om * W ^ 2 / 8) = 2 / 3 := by
  field_simp
  ring

end SqueezeFilmDampingOfATilting
